import Mathlib

/-!
# Symmetry breaking in Hartree–Fock theory for two electrons on two equal sites

Two electrons of opposite spin share two equal sites with orthonormal orbitals and zero site energy. The hopping matrix element is −t, the on-site repulsion is U and the intersite repulsion is V; here t, U and V are positive. The following Hartree–Fock expressions are taken as given. An orbital's polarisation p is its occupation of site 1 minus that of site 2. A determinant's energy is bounded below by the average over both electrons of F = (U + V)/2 − 2tx − (W/2)(1 − x²), where x stands for √(1 − p²) and W for the absolute value |U − V|. The symmetric restricted determinant, with both electrons in the bonding orbital, has energy −2t + (U + V)/2. For U − V > 2t, the spin-broken unrestricted determinant has energy V − 2t²/(U − V).
-/

open Real

namespace SymmetryBreakingInHartreeFockTheory

/-- For W > 0, completing the square in x writes the energy bound F as the constant (U + V − W)/2 − 2t²/W plus (W/2)(x − 2t/W)². -/
theorem energy_bound_completed_square (t U V W x : ℝ) (ht : 0 < t) (hU : 0 < U) (hV : 0 < V) (hW : 0 < W) :
    (U + V) / 2 - 2 * t * x - W / 2 * (1 - x ^ 2) = (U + V - W) / 2 - 2 * t ^ 2 / W + W / 2 * (x - 2 * t / W) ^ 2 := by
  field_simp
  ring

/-- For U ≠ V, the symmetric energy −2t + (U + V)/2 minus the expression V − 2t²/(U − V), which is the spin-broken energy when U − V > 2t, equals (U − V − 2t)²/(2(U − V)). -/
theorem symmetric_minus_spin_broken_energy (t U V : ℝ) (ht : 0 < t) (hU : 0 < U) (hV : 0 < V) (hne : U - V ≠ 0)
    (hne1 : 2 * (U - V) ≠ 0) :
    (-2) * t + (U + V) / 2 - (V - 2 * t ^ 2 / (U - V)) = (U - V - 2 * t) ^ 2 / (2 * (U - V)) := by
  field_simp
  ring

end SymmetryBreakingInHartreeFockTheory
